import Mathlib

/-!
# Kerker's quartic exponent: matching at the core radius and a Fourier tail term

In Kerker's pseudopotential construction (atomic units), the all-electron function u (r times the radial wave function) is replaced inside the core radius r_c by r^(l+1)·exp(p), with angular momentum l and p = ar⁴+br³+cr²+d. Matching at r_c prescribes S0 = p, S1 = r_c·dp/dr and S2 = r_c²·d²p/dr² there. With t = d−S0, the resulting coefficients are taken as given: a·r_c⁴ = S2/2−2·S1−3t, b·r_c³ = 5·S1−S2+8t, c·r_c² = S2/2−3·S1−6t. Here x = r/r_c, and pq is the quartic's value at x.

In the Fourier theorem, q is the wave number, and r is the radius r_c of a spherical double layer, whose transform is taken as −4πr²·d/dr[sin(qr)/(qr)].

The Coulomb model uses the lowest l = 1 state of the potential −Z/r, u = Nr²·exp(−Zr/2), with normalisation constant N. There sg = Z·r_c/2, S0 = ln(N)−sg, S1 = −sg and S2 = 0.
-/

open Real

namespace KerkerSQuarticExponentMatchingAt

/-- At the core radius, x = 1, the quartic exponent takes the prescribed value S0 for every t. -/
theorem quartic_exponent_matches_value_at_core_radius (t S0 S1 S2 : ℝ) :
    S0 + t + (S2 / 2 - 2 * S1 - 3 * t) * 1 ^ 4 + (5 * S1 - S2 + 8 * t) * 1 ^ 3 + (S2 / 2 - 3 * S1 - 6 * t) * 1 ^ 2 = S0 := by
  ring

/-- In powers of y = 1 − x, the quartic exponent is S0 − S1·y + S2·y²/2 + (4t + 3·S1 − S2)·y³ + (S2/2 − 2·S1 − 3t)·y⁴. -/
theorem quartic_exponent_expanded_about_core_radius (t S0 S1 S2 x pq : ℝ) (hx : 0 < x)
    (epq : pq = S0 + t + (S2 / 2 - 2 * S1 - 3 * t) * x ^ 4 + (5 * S1 - S2 + 8 * t) * x ^ 3 + (S2 / 2 - 3 * S1 - 6 * t) * x ^ 2) :
    pq = S0 - S1 * (1 - x) + S2 * (1 - x) ^ 2 / 2 + (4 * t + 3 * S1 - S2) * (1 - x) ^ 3 + (S2 / 2 - 2 * S1 - 3 * t) * (1 - x) ^ 4 := by
  subst epq
  ring

/-- For positive radius r and wave number q, the double-layer expression −4πr²·d/dr[sin(qr)/(qr)] equals −4πr·cos(qr) + 4π·sin(qr)/q. -/
theorem double_layer_term_as_cosine_plus_sine (r q : ℝ) (hr : 0 < r) (hq : 0 < q) :
    (-4) * π * r ^ 2 * deriv (fun r ↦ sin (q * r) / (q * r)) r = (-4) * π * r * cos (q * r) + 4 * π * sin (q * r) / q := by
  have hder : HasDerivAt (fun r ↦ sin (q * r) / (q * r)) _ r :=
    ((hasDerivAt_id' _).const_mul q).sin.fun_div ((hasDerivAt_id' _).const_mul q) (by positivity)
  rw [hder.deriv]
  field_simp
  ring

/-- In the Coulomb model, the quartic exponent minus the all-electron exponent ln(u/r²) = S0 + sg − sg·x equals (1 − x)³·[(t − sg)(1 + 3x) + sg·x]. -/
theorem coulomb_model_exponent_difference_factorises (t S0 sg x : ℝ) (hx : 0 < x) :
    S0 + t + (0 / 2 - 2 * (-sg) - 3 * t) * x ^ 4 + (5 * (-sg) - 0 + 8 * t) * x ^ 3 + (0 / 2 - 3 * (-sg) - 6 * t) * x ^ 2 - (S0 + sg - sg * x) = (1 - x) ^ 3 * ((t - sg) * (1 + 3 * x) + sg * x) := by
  ring

end KerkerSQuarticExponentMatchingAt
